import Mathlib

/-!
# Ionisation exponent from the breakdown voltage of a nearly balanced drift region

A fully depleted drift region (length L, permittivity ε) has uniform net doping (j−j₀)h, with doping step h, device index j and balance at j₀. Breakdown occurs when the ionisation coefficient AEⁿ (field E) integrates to 1 over the length.

Taken as given is the resulting fourth-order breakdown voltage V₀(1 − k₂δ² + k₄δ⁴), with balanced value V₀, δ = W(j−j₀)/V₀, W = qhL²/ε, elementary charge q, k₂ = (n−1)/24 and k₄ = (n−3)k₂²/2 − (n−1)(n−2)(n−3)/1920. Fitting the parabola V₀ − c(j−j₀)² instead gives the inferred exponent through n−1 = 24V₀c/W².

In the theorems, n is the ionisation exponent and P is V₀. In those on the inferred exponent, w is c, d is qh, y is L and v is ε. In those on voltage derivatives, w is W, x is j and z is j₀.
-/

open Real

namespace IonisationExponentFromTheBreakdownVoltage

/-- The quartic coefficient k₄ = (n−3)k₂²/2 − (n−1)(n−2)(n−3)/1920, with k₂ = (n−1)/24, equals (n−1)(n−3)(2n+1)/5760. -/
theorem quartic_coefficient_factorised (n : ℝ) (hn : 0 < n) :
    (n - 3) * ((n - 1) / 24) ^ 2 / 2 - (n - 1) * (n - 2) * (n - 3) / 1920 = (n - 1) * (n - 3) * (2 * n + 1) / 5760 := by
  ring

/-- With k₂ = (n−1)/24, the expression (n−3)(2n+1)k₂/240 equals (n−1)(n−3)(2n+1)/5760, the factorised form of k₄. -/
theorem quartic_coefficient_from_quadratic_coefficient (n : ℝ) (hn : 0 < n) :
    (n - 3) * (2 * n + 1) * ((n - 1) / 24) / 240 = (n - 1) * (n - 3) * (2 * n + 1) / 5760 := by
  ring

/-- At fixed V₀, c, qh and ε, the length L times the derivative of the inferred n−1 = 24V₀c/(qhL²/ε)² with respect to L equals −4 times the inferred n−1. -/
theorem inferred_exponent_sensitivity_to_length (v d P w y : ℝ) (hv : 0 < v) (hd : 0 < d) (hP : 0 < P) (hw : 0 < w) (hy : 0 < y) :
    y * deriv (fun y ↦ 24 * P * w / (d * y ^ 2 / v) ^ 2) y = (-4) * 24 * P * w / (d * y ^ 2 / v) ^ 2 := by
  have hder : HasDerivAt (fun y ↦ 24 * P * w / (d * y ^ 2 / v) ^ 2) _ y :=
    (hasDerivAt_const _ (24 * P * w)).fun_div (((((hasDerivAt_id' _).fun_pow 2).const_mul d).div_const v).fun_pow 2) (by positivity)
  rw [hder.deriv]
  grind

/-- At fixed V₀, c, L and ε, the charge density step qh times the derivative of the inferred n−1 with respect to qh equals −2 times the inferred n−1. -/
theorem inferred_exponent_sensitivity_to_doping_step (v d P w y : ℝ) (hv : 0 < v) (hd : 0 < d) (hP : 0 < P) (hw : 0 < w) (hy : 0 < y) :
    d * deriv (fun d ↦ 24 * P * w / (d * y ^ 2 / v) ^ 2) d = (-2) * 24 * P * w / (d * y ^ 2 / v) ^ 2 := by
  have hder : HasDerivAt (fun d ↦ 24 * P * w / (d * y ^ 2 / v) ^ 2) _ d :=
    (hasDerivAt_const _ (24 * P * w)).fun_div ((((hasDerivAt_id' _).mul_const (y ^ 2)).div_const v).fun_pow 2) (by positivity)
  rw [hder.deriv]
  grind

/-- At fixed V₀, c, qh and L, the permittivity ε times the derivative of the inferred n−1 with respect to ε equals twice the inferred n−1. -/
theorem inferred_exponent_sensitivity_to_permittivity (v d P w y : ℝ) (hv : 0 < v) (hd : 0 < d) (hP : 0 < P) (hw : 0 < w) (hy : 0 < y) :
    v * deriv (fun v ↦ 24 * P * w / (d * y ^ 2 / v) ^ 2) v = 2 * 24 * P * w / (d * y ^ 2 / v) ^ 2 := by
  have hder : HasDerivAt (fun v ↦ 24 * P * w / (d * y ^ 2 / v) ^ 2) _ v :=
    (hasDerivAt_const _ (24 * P * w)).fun_div (((hasDerivAt_const _ (d * y ^ 2)).fun_div (hasDerivAt_id' _) (by positivity)).fun_pow 2) (by positivity)
  rw [hder.deriv]
  grind

/-- At fixed W, j, j₀ and n, the derivative of the fourth-order breakdown voltage V₀(1 − k₂δ² + k₄δ⁴), where δ = W(j−j₀)/V₀, with respect to V₀ is 1 + k₂δ² − 3k₄δ⁴. -/
theorem voltage_derivative_wrt_balanced_voltage (x z n P w : ℝ) (hn : 0 < n) (hP : 0 < P) (hw : 0 < w) :
    deriv (fun P ↦ P * (1 - (n - 1) / 24 * (w * (x - z) / P) ^ 2 + (n - 1) * (n - 3) * (2 * n + 1) / 5760 * (w * (x - z) / P) ^ 4)) P = 1 + (n - 1) / 24 * (w * (x - z) / P) ^ 2 - 3 * (n - 1) * (n - 3) * (2 * n + 1) / 5760 * (w * (x - z) / P) ^ 4 := by
  have hder : HasDerivAt (fun P ↦ P * (1 - (n - 1) / 24 * (w * (x - z) / P) ^ 2 + (n - 1) * (n - 3) * (2 * n + 1) / 5760 * (w * (x - z) / P) ^ 4)) _ P :=
    (hasDerivAt_id' _).fun_mul ((((((hasDerivAt_const _ (w * (x - z))).fun_div (hasDerivAt_id' _) (by positivity)).fun_pow 2).const_mul ((n - 1) / 24)).const_sub 1).fun_add ((((hasDerivAt_const _ (w * (x - z))).fun_div (hasDerivAt_id' _) (by positivity)).fun_pow 4).const_mul ((n - 1) * (n - 3) * (2 * n + 1) / 5760)))
  rw [hder.deriv]
  grind

/-- At fixed V₀, W, j and n, the derivative of the fourth-order breakdown voltage with respect to the balance offset j₀ is W(2k₂δ − 4k₄δ³). -/
theorem voltage_derivative_wrt_balance_offset (x z n P w : ℝ) (hn : 0 < n) (hP : 0 < P) (hw : 0 < w) :
    deriv (fun z ↦ P * (1 - (n - 1) / 24 * (w * (x - z) / P) ^ 2 + (n - 1) * (n - 3) * (2 * n + 1) / 5760 * (w * (x - z) / P) ^ 4)) z = w * (2 * (n - 1) / 24 * (w * (x - z) / P) - 4 * (n - 1) * (n - 3) * (2 * n + 1) / 5760 * (w * (x - z) / P) ^ 3) := by
  have hder : HasDerivAt (fun z ↦ P * (1 - (n - 1) / 24 * (w * (x - z) / P) ^ 2 + (n - 1) * (n - 3) * (2 * n + 1) / 5760 * (w * (x - z) / P) ^ 4)) _ z :=
    ((((((((hasDerivAt_id' _).const_sub x).const_mul w).div_const P).fun_pow 2).const_mul ((n - 1) / 24)).const_sub 1).fun_add ((((((hasDerivAt_id' _).const_sub x).const_mul w).div_const P).fun_pow 4).const_mul ((n - 1) * (n - 3) * (2 * n + 1) / 5760))).const_mul P
  rw [hder.deriv]
  grind

end IonisationExponentFromTheBreakdownVoltage
